import Mathlib

/-!
# Flooding limit of a thermosyphon: first-order remainder and bore exponent

In a vertical thermosyphon in steady state, saturated vapour (density ρ_v) rises and liquid (density ρ_l) falls at equal mass rates, carrying latent heat h_fg per unit mass. Flooding is assumed to follow the Wallis relation √j_v* + m√j_l* = C, with positive constants m and C. Here j_v* and j_l* are the superficial velocities, each multiplied by √(ρ/(gs·Ds·Δρ)), where ρ is that phase's density, Δρ = ρ_l − ρ_v, gs is the gravitational acceleration and Ds is the bore (inner diameter).

These premises give the largest heat load Q_max = Q_v/(1 + xs)², where xs = m(ρ_v/ρ_l)^(1/4) is the ratio of the liquid term to the vapour term. The load Q_v = C²·h_fg·(π·Ds²/4)·√(gs·Ds)·√(ρ_v·Δρ) is the limit from the vapour term alone. In the theorems, log is the natural logarithm and deriv is the derivative with respect to Ds.
-/

open Real

namespace FloodingLimitOfAThermosyphonFirst

/-- For xs > 0, the factor 1/(1 + xs)², which is Q_max/Q_v, exceeds its first-order approximation 1 − 2·xs by exactly xs²(3 + 2·xs)/(1 + xs)². -/
theorem flooding_factor_first_order_remainder (xs : ℝ) (hxs : 0 < xs) :
    1 / (1 + xs) ^ 2 - (1 - 2 * xs) = xs ^ 2 * (3 + 2 * xs) / (1 + xs) ^ 2 := by
  field_simp
  ring

/-- For positive gs and Ds, the bore-dependent factor (π·Ds²/4)·√(gs·Ds) of the flooding load has logarithmic slope 5/2 with respect to the bore Ds at fixed gravity gs. -/
theorem flooding_load_bore_factor_exponent_five_halves (gs Ds : ℝ) (hgs : 0 < gs) (hDs : 0 < Ds) :
    Ds * deriv (fun Ds ↦ log (π * Ds ^ 2 / 4 * √(gs * Ds))) Ds = 5 / 2 := by
  have hder : HasDerivAt (fun Ds ↦ log (π * Ds ^ 2 / 4 * √(gs * Ds))) _ Ds :=
    (((((hasDerivAt_id' _).fun_pow 2).const_mul π).div_const 4).fun_mul (((hasDerivAt_id' _).const_mul gs).sqrt (by positivity))).log (by positivity)
  rw [hder.deriv]
  field_simp
  rw [Real.sq_sqrt (by positivity)]
  ring

end FloodingLimitOfAThermosyphonFirst
